import Mathlib

/-!
# Steady occupancy of a hole trap under repeated stress and measurement: derivatives with respect to the phase durations

A hole trap in the gate dielectric of a p-channel FinFET is either empty or occupied, with memoryless transitions at constant temperature. The gate bias switches instantly between stress of duration ts and an interruption for measurement of duration tm, in identical cycles. During stress an empty trap captures a hole at the constant rate 1/τc, and there is no emission. During the interruption an occupied trap emits at the constant rate 1/τe, and there is no capture.

In the theorems, x = ts/τc > 0 is the dimensionless stress duration and y = tm/τe > 0 is the dimensionless interruption duration. One cycle maps the end-of-stress occupation probability p to 1 − exp(−x) + exp(−x − y)·p. The fixed point of this map is the steady end-of-stress occupancy p∞ = (1 − exp(−x))/(1 − exp(−x − y)), the expression that the theorems differentiate.
-/

open Real

namespace SteadyOccupancyOfAHoleTrap

/-- At fixed interruption duration, the derivative of the steady end-of-stress occupancy with respect to the dimensionless stress duration x is exp(−x)(1 − exp(−y))/(1 − exp(−x − y))². -/
theorem steady_occupancy_deriv_stress_duration (x y : ℝ) (hx : 0 < x) (hy : 0 < y) (hne : 1 - exp ((-x) - y) ≠ 0)
    (hne1 : (1 - exp ((-x) - y)) ^ 2 ≠ 0) :
    deriv (fun x ↦ (1 - exp (-x)) / (1 - exp ((-x) - y))) x = exp (-x) * (1 - exp (-y)) / (1 - exp ((-x) - y)) ^ 2 := by
  have hder : HasDerivAt (fun x ↦ (1 - exp (-x)) / (1 - exp ((-x) - y))) _ x :=
    ((hasDerivAt_id' _).fun_neg.exp.const_sub 1).fun_div (((hasDerivAt_id' _).fun_neg.sub_const y).exp.const_sub 1) hne
  rw [hder.deriv]
  simp only [Real.exp_add, Real.exp_sub, Real.exp_neg]
  field_simp
  ring

/-- At fixed stress duration, the derivative of the steady end-of-stress occupancy with respect to the dimensionless interruption duration y is −exp(−x − y)(1 − exp(−x))/(1 − exp(−x − y))². -/
theorem steady_occupancy_deriv_interruption_duration (x y : ℝ) (hx : 0 < x) (hy : 0 < y) (hne : 1 - exp ((-x) - y) ≠ 0)
    (hne1 : (1 - exp ((-x) - y)) ^ 2 ≠ 0) :
    deriv (fun y ↦ (1 - exp (-x)) / (1 - exp ((-x) - y))) y = (-exp ((-x) - y)) * (1 - exp (-x)) / (1 - exp ((-x) - y)) ^ 2 := by
  have hder : HasDerivAt (fun y ↦ (1 - exp (-x)) / (1 - exp ((-x) - y))) _ y :=
    (hasDerivAt_const _ (1 - exp (-x))).fun_div (((hasDerivAt_id' _).const_sub (-x)).exp.const_sub 1) hne
  rw [hder.deriv]
  ring

end SteadyOccupancyOfAHoleTrap
